import Mathlib

/-!
# Sensitivity of backscatter range and ratio to the ring-exposure calibration line

An electron beam exposes a ring of inner radius R in a positive resist. Energy deposition is linear in dose, with a two-Gaussian kernel of forward range α, backscatter range β (1/e radii) and backscattered-to-forward energy ratio η. Resist clears above a fixed energy threshold. When the forward contribution and the outer edge are negligible, the dose D_c that clears the ring's centre obeys ln(D_c/E_c) = b + mR², where E_c is the clearing dose of a large pad, m = 1/β² and b = ln(1 + 1/η). Inversion gives β = 1/√m and η = 1/(exp b − 1), whose derivatives carry errors of the fitted line into β and η to first order. In the first theorem, v is the slope m and 1/√v is β. In the second, v is the intercept b and 1/(exp v − 1) is η.
-/

open Real

namespace SensitivityOfBackscatterRangeAndRatio

/-- For a positive slope v, the derivative of the backscatter range β = 1/√v with respect to v is −β³/2. -/
theorem deriv_backscatter_range_wrt_slope (v : ℝ) (hv : 0 < v) :
    deriv (fun v ↦ 1 / √v) v = (-(1 / √v) ^ 3) / 2 := by
  have hder : HasDerivAt (fun v ↦ 1 / √v) _ v :=
    (hasDerivAt_const _ 1).fun_div ((hasDerivAt_id' _).sqrt (by positivity)) (by positivity)
  rw [hder.deriv]
  ring

/-- For a positive intercept v, the derivative of the backscatter ratio η = 1/(exp v − 1) with respect to v is −η(1 + η). -/
theorem deriv_backscatter_ratio_wrt_intercept (v : ℝ) (hv : 0 < v) (hne : exp v - 1 ≠ 0) :
    deriv (fun v ↦ 1 / (exp v - 1)) v = (-(1 / (exp v - 1))) * (1 + 1 / (exp v - 1)) := by
  have hder : HasDerivAt (fun v ↦ 1 / (exp v - 1)) _ v :=
    (hasDerivAt_const _ 1).fun_div ((hasDerivAt_id' _).exp.sub_const 1) hne
  rw [hder.deriv]
  field_simp
  ring

end SensitivityOfBackscatterRangeAndRatio
